import Mathlib

/-!
# One-loop flow of the quartic couplings in the O(n)×O(m) model

Consider m real n-component fields φ_a (n ≥ m ≥ 2) in d = 4−ep dimensions with quartic potential W = uS₁²+v(S₂−S₁²), where S₁ = tr G, S₂ = tr(G²) and G_ab = φ_a·φ_b. U and V are u and v multiplied by 4K_d·Λ^(−ep), with cutoff Λ and K_d the unit-sphere area divided by (2π)^d; x = V/U. Abbreviations are Nn = nm, sg = n+m and q = (n−1)(m−1).

The one-loop flow for couplings of order ep is taken as given: dU/dl = ep·U−Bu and dV/dl = ep·V−Bv, where e^l is the length rescaling factor, Bu = (Nn+8)U²−2qUV+qV² and Bv = 12UV+(sg−8)V². It derives from T = Tr[(W″)²]/16, where W″ is the Hessian of W in the field components, written with U, V replacing u, v; T's coefficients are also given.

Dx denotes D(x) = sg+7+q(x−1)², Qx denotes Q(x) = q(x−1)²−(sg−8)(x−1)+3, and Del is Q's discriminant.
-/

open Real

namespace OneLoopFlowOfTheQuartic

/-- For positive U, V, n and m, the coefficient 12(U−V)V + (sg+4)V² of S₂ in T equals Bv = 12UV + (sg−8)V². -/
theorem s2_coefficient_eq_bv (U V n m sg Bv : ℝ) (hU : 0 < U) (hV : 0 < V) (hn : 0 < n) (hm : 0 < m)
    (esg : sg = n + m) (eBv : Bv = 12 * U * V + (sg - 8) * V ^ 2) :
    12 * (U - V) * V + (sg + 4) * V ^ 2 = Bv := by
  subst eBv esg
  ring

/-- For positive U, V, n and m, adding Bv to (Nn+8)(U−V)² + 2(sg+1)(U−V)V + 3V², the coefficient of S₁² when T is written in terms of S₁² and S₂, gives Bu. -/
theorem s1_squared_coefficient_add_bv_eq_bu (U V n m Nn q Bu sg Bv : ℝ) (hU : 0 < U) (hV : 0 < V) (hn : 0 < n) (hm : 0 < m)
    (eNn : Nn = n * m) (eq : q = (n - 1) * (m - 1))
    (eBu : Bu = (Nn + 8) * U ^ 2 - 2 * q * U * V + q * V ^ 2) (esg : sg = n + m)
    (eBv : Bv = 12 * U * V + (sg - 8) * V ^ 2) :
    (Nn + 8) * (U - V) ^ 2 + 2 * (sg + 1) * (U - V) * V + 3 * V ^ 2 + Bv = Bu := by
  subst eBv esg eBu eq eNn
  ring

/-- For positive U, x, ep, n and m, substituting V = xU turns the flow rate dU/dl = ep·U − Bu into U(ep − U·D(x)). -/
theorem u_flow_in_terms_of_coupling_ratio (U x ep n m q sg Dx : ℝ) (hU : 0 < U) (hx : 0 < x) (hep : 0 < ep) (hn : 0 < n)
    (hm : 0 < m) (eq : q = (n - 1) * (m - 1)) (esg : sg = n + m)
    (eDx : Dx = sg + 7 + q * (x - 1) ^ 2) :
    ep * U - ((n * m + 8) * U ^ 2 - 2 * ((n - 1) * (m - 1)) * U * (x * U) + (n - 1) * (m - 1) * (x * U) ^ 2) = U * (ep - U * Dx) := by
  subst eDx esg eq
  ring

/-- For positive U, x, ep, n and m, the expression (dV/dl − x·dU/dl)/U for the flow rate of the ratio x, with the one-loop rates inserted and V = xU, equals U·x·Q(x). -/
theorem coupling_ratio_flow_factorises (U x ep n m q sg Qx : ℝ) (hU : 0 < U) (hx : 0 < x) (hep : 0 < ep) (hn : 0 < n)
    (hm : 0 < m) (eq : q = (n - 1) * (m - 1)) (esg : sg = n + m)
    (eQx : Qx = q * (x - 1) ^ 2 - (sg - 8) * (x - 1) + 3) :
    (ep * (x * U) - (12 * U * (x * U) + (n + m - 8) * (x * U) ^ 2) - x * U * (ep * U - ((n * m + 8) * U ^ 2 - 2 * ((n - 1) * (m - 1)) * U * (x * U) + (n - 1) * (m - 1) * (x * U) ^ 2)) / U) / U = U * x * Qx := by
  subst eQx esg eq
  field_simp
  ring

/-- For positive x, n and m, the polynomial Q(x) in the flow of the coupling ratio expands to qx² − (2q+sg−8)x + Nn − 4. -/
theorem ratio_polynomial_expanded (x n m Nn q sg Qx : ℝ) (hx : 0 < x) (hn : 0 < n) (hm : 0 < m) (eNn : Nn = n * m)
    (eq : q = (n - 1) * (m - 1)) (esg : sg = n + m)
    (eQx : Qx = q * (x - 1) ^ 2 - (sg - 8) * (x - 1) + 3) :
    Qx = q * x ^ 2 - (2 * q + sg - 8) * x + Nn - 4 := by
  subst eQx esg eq eNn
  ring

/-- For positive n and m, the discriminant Del = (sg−8)² − 12q of Q equals n² − 2(5m+2)n + m² − 4m + 52. -/
theorem discriminant_as_quadratic_in_n (n m q sg Del : ℝ) (hn : 0 < n) (hm : 0 < m) (eq : q = (n - 1) * (m - 1))
    (esg : sg = n + m) (eDel : Del = (sg - 8) ^ 2 - 12 * q) :
    Del = n ^ 2 - 2 * (5 * m + 2) * n + m ^ 2 - 4 * m + 52 := by
  subst eDel esg eq
  ring

/-- For positive n and m with m ≠ 1, the value of Q at the coupling ratio x = m/(m−1) is 2(m+2)/(m−1), independent of n. -/
theorem ratio_polynomial_at_m_div_m_sub_one (n m : ℝ) (hn : 0 < n) (hm : 0 < m) (hne : m - 1 ≠ 0) :
    (n - 1) * (m - 1) * (m / (m - 1) - 1) ^ 2 - (n + m - 8) * (m / (m - 1) - 1) + 3 = 2 * (m + 2) / (m - 1) := by
  field_simp
  ring

/-- For n = m > 0, the discriminant of Q equals 52 − 8m(m+1). -/
theorem discriminant_at_n_eq_m (m : ℝ) (hm : 0 < m) :
    (m + m - 8) ^ 2 - 12 * ((m - 1) * (m - 1)) = 52 - 8 * m * (m + 1) := by
  ring

end OneLoopFlowOfTheQuartic
